import Mathlib

/-!
# Magnon-assisted tunnelling between electrodes of unequal spin polarisation

At zero temperature, electrons tunnel between two magnetic electrodes and emit interface magnons, one per spin flip. Electronic weights and spin-flip matrix elements are independent of energy, the magnons are gapless with a constant density of states, and both interfaces couple equally. The magnon-assisted conductance is then proportional to |V|, and its slope in |V| is proportional to a spin weight: (1 − PL)(1 + PR)/2 for parallel and (1 + PL·PR)/2 for antiparallel magnetisations under forward bias, when electrons pass from left to right. Reverse bias exchanges PL and PR.

PL and PR are the spin polarisations of the left and right electrodes, p is their mean and s is half their difference, so that PL = p + s and PR = p − s. The slope ratio is the antiparallel slope divided by the parallel one; f is its value under forward bias.
-/

open Real

namespace MagnonAssistedTunnellingBetweenElectrodesOf

/-- Under forward bias, the slope ratio for polarisations p + s and p − s is (1 + p² − s²)/((1 − s)² − p²). -/
theorem forward_slope_ratio_in_mean_and_imbalance (p s f : ℝ) (hp : 0 < p) (hs : 0 < s) (hne : (1 - p - s) * (1 + p - s) ≠ 0)
    (hne1 : (1 - s) ^ 2 - p ^ 2 ≠ 0)
    (ef : f = (1 + (p + s) * (p - s)) / ((1 - p - s) * (1 + p - s))) :
    f = (1 + p ^ 2 - s ^ 2) / ((1 - s) ^ 2 - p ^ 2) := by
  subst ef
  ring

/-- For electrodes of equal polarisation p, the forward slope ratio is (1 + p²)/(1 − p²). -/
theorem forward_slope_ratio_of_equal_electrodes (p : ℝ) (hp : 0 < p) (hne : (1 - p - 0) * (1 + p - 0) ≠ 0) (hne1 : 1 - p ^ 2 ≠ 0) :
    (1 + (p + 0) * (p - 0)) / ((1 - p - 0) * (1 + p - 0)) = (1 + p ^ 2) / (1 - p ^ 2) := by
  ring

/-- The derivative of the forward slope ratio with respect to s, taken at s = 0, is the equal-electrode ratio (1 + p²)/(1 − p²) times 2/(1 − p²). -/
theorem deriv_forward_slope_ratio_at_equal_polarisations (p : ℝ) (hp : 0 < p) (hne : (1 - p - 0) * (1 + p - 0) ≠ 0) (hne1 : 1 - p ^ 2 ≠ 0) :
    deriv (fun s ↦ (1 + (p + s) * (p - s)) / ((1 - p - s) * (1 + p - s))) 0 = (1 + p ^ 2) / (1 - p ^ 2) * 2 / (1 - p ^ 2) := by
  have hder : HasDerivAt (fun s ↦ (1 + (p + s) * (p - s)) / ((1 - p - s) * (1 + p - s))) _ 0 :=
    ((((hasDerivAt_id' _).const_add p).fun_mul ((hasDerivAt_id' _).const_sub p)).const_add 1).fun_div (((hasDerivAt_id' _).const_sub (1 - p)).fun_mul ((hasDerivAt_id' _).const_sub (1 + p))) (by positivity)
  rw [hder.deriv]
  grind

/-- The mean of the parallel spin weights under forward and reverse bias is (1 − PL·PR)/2. -/
theorem bias_averaged_parallel_spin_weight (PL PR : ℝ) (hPL : 0 < PL) (hPR : 0 < PR) :
    ((1 - PL) * (1 + PR) + (1 - PR) * (1 + PL)) / 4 = (1 - PL * PR) / 2 := by
  ring

/-- When the slopes are averaged over both bias directions before dividing, the derivative of their ratio with respect to s is zero at s = 0. -/
theorem deriv_bias_averaged_slope_ratio_eq_zero (p : ℝ) (hp : 0 < p) (hne : 1 - (p + 0) * (p - 0) ≠ 0) :
    deriv (fun s ↦ (1 + (p + s) * (p - s)) / (1 - (p + s) * (p - s))) 0 = 0 := by
  have hder : HasDerivAt (fun s ↦ (1 + (p + s) * (p - s)) / (1 - (p + s) * (p - s))) _ 0 :=
    ((((hasDerivAt_id' _).const_add p).fun_mul ((hasDerivAt_id' _).const_sub p)).const_add 1).fun_div ((((hasDerivAt_id' _).const_add p).fun_mul ((hasDerivAt_id' _).const_sub p)).const_sub 1) (by positivity)
  rw [hder.deriv]
  ring

end MagnonAssistedTunnellingBetweenElectrodesOf
